import Mathlib

/-!
# Coordination dependence and scaling in the nearest-neighbour Gupta model

In the nearest-neighbour Gupta model, equivalent atoms with z neighbours at distance r have energy per atom E = Ec·(q·n·exp(−px) − p·√n·exp(−qx))/(p−q), with decay exponents p>q>0. Here x = r/r₀−1 is the strain and n = z/z₀ the relative coordination. The reference crystal has coordination z₀, equilibrium distance r₀ and cohesive energy Ec.

The energy minimum lies at x = (log n)/(2(p−q)), assumed above −1, and equals −Ec·n^nuw, with coordination exponent nuw = (p−2q)/(2(p−q)). Logarithms are natural. At equilibrium, the pressure derivative of the reference crystal's bulk modulus is 1+(p+q)/3.

The theorems use the ratio w = q/p, its offset dl = 1/2−w, the geometric mean sg = √(pq), the scaled strain u = sg·x, eta = ½·log(p/q), and the fraction of neighbours lost, d = 1−n. For n = 1, E/Ec = (g(eta)−g(−eta))/(2·sinh(eta)), where g(eta) = exp(−eta−u·exp(eta)).
-/

open Real

namespace CoordinationDependenceAndScalingInThe

/-- With q = w·p, the coordination exponent (p − 2q)/(2(p − q)) equals (1 − 2w)/(2(1 − w)), which depends only on the ratio w. -/
theorem coordination_exponent_in_terms_of_ratio (p w nuw : ℝ) (hp : 0 < p) (hw : 0 < w) (hne : 2 * (1 - w) ≠ 0)
    (hne1 : 2 * (p - w * p) ≠ 0) (enuw : nuw = (1 - 2 * w) / (2 * (1 - w))) :
    (p - 2 * (w * p)) / (2 * (p - w * p)) = nuw := by
  subst enuw
  field_simp

/-- With p = sg/√w and q = sg·√w, the strain at the energy minimum, (log n)/(2(p − q)), equals √w·(log n)/(2·sg·(1 − w)). -/
theorem relaxed_strain_in_scaled_variables (n w sg : ℝ) (hn : 0 < n) (hw : 0 < w) (hsg : 0 < sg) (hne : 2 * (sg / √w - sg * √w) ≠ 0)
    (hne1 : 2 * sg * (1 - w) ≠ 0) :
    log n / (2 * (sg / √w - sg * √w)) = √w * log n / (2 * sg * (1 - w)) := by
  grind

/-- For w = 1/2 − dl with dl > 0, the coordination exponent (1 − 2w)/(2(1 − w)) equals 2·dl/(1 + 2·dl). -/
theorem coordination_exponent_in_terms_of_offset (dl : ℝ) (hdl : 0 < dl) (hne : 2 * (1 - (1 / 2 - dl)) ≠ 0) :
    (1 - 2 * (1 / 2 - dl)) / (2 * (1 - (1 / 2 - dl))) = 2 * dl / (1 + 2 * dl) := by
  ring

/-- At fixed scaled strain u > 0, the derivative of g(eta) = exp(−eta − u·exp(eta)) with respect to eta at eta = 0 is −(1 + u)·exp(−u). -/
theorem deriv_auxiliary_exponential_at_eta_zero (u : ℝ) (hu : 0 < u) :
    deriv (fun eta ↦ exp ((-eta) - u * exp eta)) 0 = (-(1 + u)) * exp (-u) := by
  have hder : HasDerivAt (fun eta ↦ exp ((-eta) - u * exp eta)) _ 0 :=
    ((hasDerivAt_id' _).fun_neg.fun_sub ((hasDerivAt_id' _).exp.const_mul u)).exp
  rw [hder.deriv]
  simp
  ring

/-- For p = sg·√2 and q = sg/√2, that is p = 2q, the expression 1 + (p + q)/3 for the pressure derivative of the bulk modulus equals 1 + sg/√2. -/
theorem bulk_modulus_pressure_derivative_at_p_eq_two_q (sg : ℝ) (hsg : 0 < sg) :
    1 + (sg * √2 + sg / √2) / 3 = 1 + sg / √2 := by
  field_simp
  rw [Real.sq_sqrt (by positivity)]
  ring

/-- With the bond length held at r₀, the energy per atom in units of Ec is (w·(1 − d) − √(1 − d))/(1 − w). Its derivative with respect to the fraction d of neighbours lost, at d = 0, equals the coordination exponent nuw. -/
theorem unrelaxed_energy_slope_eq_coordination_exponent (w nuw : ℝ) (hw : 0 < w) (hne : 2 * (1 - w) ≠ 0) (hne1 : 1 - w ≠ 0)
    (enuw : nuw = (1 - 2 * w) / (2 * (1 - w))) :
    deriv (fun d ↦ (w * (1 - d) - √(1 - d)) / (1 - w)) 0 = nuw := by
  subst enuw
  have hder : HasDerivAt (fun d ↦ (w * (1 - d) - √(1 - d)) / (1 - w)) _ 0 :=
    ((((hasDerivAt_id' _).const_sub 1).const_mul w).fun_sub (((hasDerivAt_id' _).const_sub 1).sqrt (by positivity))).div_const (1 - w)
  rw [hder.deriv]
  field_simp
  ring

end CoordinationDependenceAndScalingInThe
